import Mathlib

/-!
# Chlorine loss from surface TiCl₂ sites under water: two-step kinetics and apparent rates

A surface site reacts with water as TiCl₂ → Ti(OH)Cl → Ti(OH)₂, irreversibly and independently of other sites, with constant positive rates k1 and k2 for the two steps. At time t, a site starting as TiCl₂ holds two chlorine ligands with probability exp(−k1·t) and one with probability p1. Its mean number of chlorine ligands is nbar.

In the last theorem, ligands are independent and equivalent, but their Arrhenius barrier varies between sites as a Gaussian with standard deviation σ, at fixed prefactor and temperature T. Here a = σ/(k_B·T), and kav is the rate per ligand averaged over sites. The surface-averaged ligand number then has initial slope −2·kav and initial second time derivative 2·kav²·exp(a²). For identical sites with apparent step rates K₁ and K₂, these quantities are −K₁ and K₁² − K₁K₂.
-/

open Real

namespace ChlorineLossFromSurfaceTiclSites

/-- For k1 ≠ k2, the one-ligand probability p1 = k1·(exp(−k2·t) − exp(−k1·t))/(k1 − k2) has time derivative k1·exp(−k1·t) − k2·p1, the gain from the first step minus the loss through the second. -/
theorem one_ligand_probability_satisfies_rate_equation (t k1 k2 p1 : ℝ) (ht : 0 < t) (hk1 : 0 < k1) (hk2 : 0 < k2) (hne : k1 - k2 ≠ 0)
    (ep1 : p1 = k1 * (exp ((-k2) * t) - exp ((-k1) * t)) / (k1 - k2)) :
    deriv (fun t ↦ k1 * (exp ((-k2) * t) - exp ((-k1) * t)) / (k1 - k2)) t = k1 * exp ((-k1) * t) - k2 * p1 := by
  subst ep1
  have hder : HasDerivAt (fun t ↦ k1 * (exp ((-k2) * t) - exp ((-k1) * t)) / (k1 - k2)) _ t :=
    ((((hasDerivAt_id' _).const_mul (-k2)).exp.fun_sub ((hasDerivAt_id' _).const_mul (-k1)).exp).const_mul k1).div_const (k1 - k2)
  rw [hder.deriv]
  field_simp
  ring

/-- For k1 ≠ k2 and p1 = k1·(exp(−k2·t) − exp(−k1·t))/(k1 − k2), the mean ligand number nbar = 2·exp(−k1·t) + p1 equals A·exp(−k1·t) + B·exp(−k2·t), with A = (k1 − 2·k2)/(k1 − k2) and B = k1/(k1 − k2). -/
theorem mean_ligand_number_as_sum_of_two_exponentials (t k1 k2 p1 nbar : ℝ) (ht : 0 < t) (hk1 : 0 < k1) (hk2 : 0 < k2) (hne : k1 - k2 ≠ 0)
    (ep1 : p1 = k1 * (exp ((-k2) * t) - exp ((-k1) * t)) / (k1 - k2))
    (enbar : nbar = 2 * exp ((-k1) * t) + p1) :
    nbar = (k1 - 2 * k2) / (k1 - k2) * exp ((-k1) * t) + k1 / (k1 - k2) * exp ((-k2) * t) := by
  subst enbar ep1
  field_simp
  ring

/-- When the first rate is twice the second, k1 = 2·k2, the mean ligand number reduces to the single exponential 2·exp(−k2·t). -/
theorem mean_ligand_number_single_exponential_of_rate_ratio_two (t k2 : ℝ) (ht : 0 < t) (hk2 : 0 < k2) (hne : 2 * k2 - k2 ≠ 0) :
    2 * exp ((-(2 * k2)) * t) + 2 * k2 * (exp ((-k2) * t) - exp ((-(2 * k2)) * t)) / (2 * k2 - k2) = 2 * exp ((-k2) * t) := by
  field_simp
  ring

/-- With the apparent rates K₁ = 2·kav and K₂ = kav·(2 − exp(a²)), the identical-site expression K₁² − K₁K₂ equals 2·kav²·exp(a²), the expression for the initial second time derivative of the ligand number on the surface with Gaussian barriers. -/
theorem apparent_rates_match_initial_second_derivative (a kav : ℝ) (ha : 0 < a) (hkav : 0 < kav) :
    (2 * kav) ^ 2 - 2 * kav * kav * (2 - exp (a ^ 2)) = 2 * kav ^ 2 * exp (a ^ 2) := by
  ring

end ChlorineLossFromSurfaceTiclSites
